import Mathlib

/-!
# Boron dose through a growing oxide barrier

Boron diffuses from a boron glass through an oxide barrier into silicon while oxidation thickens the barrier at the silicon side. X is the initial barrier thickness, V the constant growth rate, T the elapsed time, D the uniform boron diffusivity in the oxide and C the boron concentration in the barrier at the glass side. The concentration at the silicon side is held at zero.

With ξ the distance from the glass side divided by the current thickness X + V·T, the concentration profile with its first correction for growth is C·[1 − ξ + (P/6)(ξ³ − ξ)], where P = V·(X + V·T)/D.

For slow growth (P ≪ 1), the quasi-steady dose, in boron atoms per unit area delivered to the silicon since time zero, is Qs = (D·C/V)·ln(1 + s), with relative growth s = V·T/X. The sensitivity parameter is sig = s/[(1 + s)·ln(1 + s)].
-/

open Real

namespace BoronDoseThroughAGrowingOxide

/-- At the glass side of the barrier, the corrected boron profile takes the value C. -/
theorem corrected_profile_at_glass_side (X V T D C : ℝ) (hX : 0 < X) (hV : 0 < V) (hT : 0 < T) (hD : 0 < D) (hC : 0 < C) :
    C * (1 - 0 / (X + V * T) + V * (X + V * T) / (6 * D) * ((0 / (X + V * T)) ^ 3 - 0 / (X + V * T))) = C := by
  ring

/-- At the silicon side of the barrier, the corrected boron profile is zero. -/
theorem corrected_profile_vanishes_at_silicon_side (X V T D C : ℝ) (hX : 0 < X) (hV : 0 < V) (hT : 0 < T) (hD : 0 < D) (hC : 0 < C) :
    C * (1 - (X + V * T) / (X + V * T) + V * (X + V * T) / (6 * D) * (((X + V * T) / (X + V * T)) ^ 3 - (X + V * T) / (X + V * T))) = 0 := by
  field_simp
  ring

/-- The logarithmic derivative of the quasi-steady dose with respect to time, ∂ln Qs/∂ln T, equals sig. -/
theorem dose_sensitivity_to_time (X V T D C Qs sig : ℝ) (hX : 0 < X) (hV : 0 < V) (hT : 0 < T) (hD : 0 < D) (hC : 0 < C)
    (hne : (1 + V * T / X) * log (1 + V * T / X) ≠ 0) (hne1 : Qs ≠ 0)
    (eQs : Qs = D * C / V * log (1 + V * T / X))
    (esig : sig = V * T / X / ((1 + V * T / X) * log (1 + V * T / X))) :
    T / Qs * deriv (fun T ↦ D * C / V * log (1 + V * T / X)) T = sig := by
  subst esig eQs
  have hder : HasDerivAt (fun T ↦ D * C / V * log (1 + V * T / X)) _ T :=
    (((((hasDerivAt_id' _).const_mul V).div_const X).const_add 1).log (by positivity)).const_mul (D * C / V)
  rw [hder.deriv]
  field_simp

/-- The logarithmic derivative of the quasi-steady dose with respect to the initial barrier thickness, ∂ln Qs/∂ln X, equals −sig. -/
theorem dose_sensitivity_to_initial_thickness (X V T D C Qs sig : ℝ) (hX : 0 < X) (hV : 0 < V) (hT : 0 < T) (hD : 0 < D) (hC : 0 < C)
    (hne : (1 + V * T / X) * log (1 + V * T / X) ≠ 0) (hne1 : Qs ≠ 0)
    (eQs : Qs = D * C / V * log (1 + V * T / X))
    (esig : sig = V * T / X / ((1 + V * T / X) * log (1 + V * T / X))) :
    X / Qs * deriv (fun X ↦ D * C / V * log (1 + V * T / X)) X = -sig := by
  subst esig eQs
  have hder : HasDerivAt (fun X ↦ D * C / V * log (1 + V * T / X)) _ X :=
    ((((hasDerivAt_const _ (V * T)).fun_div (hasDerivAt_id' _) (by positivity)).const_add 1).log (by positivity)).const_mul (D * C / V)
  rw [hder.deriv]
  field_simp
  ring

/-- The logarithmic derivative of the quasi-steady dose with respect to the growth rate, ∂ln Qs/∂ln V, equals sig − 1. -/
theorem dose_sensitivity_to_growth_rate (X V T D C Qs sig : ℝ) (hX : 0 < X) (hV : 0 < V) (hT : 0 < T) (hD : 0 < D) (hC : 0 < C)
    (hne : (1 + V * T / X) * log (1 + V * T / X) ≠ 0) (hne1 : Qs ≠ 0)
    (eQs : Qs = D * C / V * log (1 + V * T / X))
    (esig : sig = V * T / X / ((1 + V * T / X) * log (1 + V * T / X))) :
    V / Qs * deriv (fun V ↦ D * C / V * log (1 + V * T / X)) V = sig - 1 := by
  subst esig eQs
  have hder : HasDerivAt (fun V ↦ D * C / V * log (1 + V * T / X)) _ V :=
    ((hasDerivAt_const _ (D * C)).fun_div (hasDerivAt_id' _) (by positivity)).fun_mul (((((hasDerivAt_id' _).mul_const T).div_const X).const_add 1).log (by positivity))
  rw [hder.deriv]
  grind

/-- Doubling both the initial barrier thickness and the time leaves the quasi-steady dose unchanged. -/
theorem dose_unchanged_by_doubling_thickness_and_time (X V T D C Qs : ℝ) (hX : 0 < X) (hV : 0 < V) (hT : 0 < T) (hD : 0 < D) (hC : 0 < C)
    (eQs : Qs = D * C / V * log (1 + V * T / X)) :
    D * C / V * log (1 + V * (2 * T) / (2 * X)) = Qs := by
  subst eQs
  ring

end BoronDoseThroughAGrowingOxide
